import Mathlib

/-!
# Core and outer spaces after two steps of spacer double patterning

Spacer double patterning is applied twice to a periodic row of mandrels, with vertical walls and no etch bias. Each step puts a spacer on both walls of every line and then removes that line, so each spacer's centre is offset from the line's centre by half the sum of their widths. Here u is the mandrel width, v the first spacer thickness, y the second spacer thickness (the final line width), and x the target final pitch, so the mandrel pitch is 4x. All four are positive. For a mandrel centred at zero, the inner final lines are centred at ±((u + v)/2 − (v + y)/2) and the outer ones at ±((u + v)/2 + (v + y)/2). Taking these positions as given, the theorems simplify the spaces between lines, each computed as a signed centre separation minus the line width y.
-/

open Real

namespace CoreAndOuterSpacesAfterTwo

/-- The core space at a former mandrel, the signed centre separation of the two inner final lines minus the line width y, equals u − 2y. -/
theorem core_space_from_line_centres (y u v : ℝ) (hy : 0 < y) (hu : 0 < u) (hv : 0 < v) :
    2 * ((u + v) / 2 - (v + y) / 2) - y = u - 2 * y := by
  ring

/-- The outer space between neighbouring former mandrels at pitch 4x, the signed centre separation of their facing outer final lines minus the line width y, equals 4x − u − 2v − 2y. -/
theorem outer_space_from_line_centres (x y u v : ℝ) (hx : 0 < x) (hy : 0 < y) (hu : 0 < u) (hv : 0 < v) :
    4 * x - 2 * ((u + v) / 2 + (v + y) / 2) - y = 4 * x - u - 2 * v - 2 * y := by
  ring

end CoreAndOuterSpacesAfterTwo
